import Mathlib

/-!
# Fluorine coverage and etch rate of tungsten in an SF₆ plasma

A tungsten film is etched in an SF₆ plasma with constant fluxes. The surface has Ns sites per unit area, each holding at most one fluorine atom. Fluorine sticks only on empty sites, and it leaves only with tungsten removed by ions, kk fluorine atoms per tungsten atom. The tungsten removed per ion is proportional to the coverage, the occupied fraction of the sites.

Fs is the arriving fluorine flux times the sticking probability on an empty site. Ia is the ion flux times the mean number of tungsten atoms removed per ion at full coverage. The coverage is th0 at time zero, tht at time t and ths in the steady state; lam is the decay rate of the deviation from ths. nw is the number of tungsten atoms per unit volume.
-/

open Real

namespace FluorineCoverageAndEtchRateOf

/-- A coverage that relaxes exponentially from th0 towards ths with decay rate lam satisfies the fluorine balance at every time t > 0. Ns times its time derivative equals the gain on empty sites minus the loss with removed tungsten. -/
theorem exponential_relaxation_satisfies_fluorine_balance (Fs Ia kk Ns t th0 lam ths tht : ℝ) (hFs : 0 < Fs) (hIa : 0 < Ia) (hkk : 0 < kk)
    (hNs : 0 < Ns) (ht : 0 < t) (hth0 : 0 < th0) (elam : lam = (Fs + kk * Ia) / Ns)
    (eths : ths = Fs / (Fs + kk * Ia)) (etht : tht = ths + (th0 - ths) * exp ((-lam) * t)) :
    Ns * deriv (fun t ↦ Fs / (Fs + kk * Ia) + (th0 - Fs / (Fs + kk * Ia)) * exp ((-((Fs + kk * Ia) / Ns)) * t)) t = Fs * (1 - tht) - kk * Ia * tht := by
  subst etht eths elam
  have hder : HasDerivAt (fun t ↦ Fs / (Fs + kk * Ia) + (th0 - Fs / (Fs + kk * Ia)) * exp ((-((Fs + kk * Ia) / Ns)) * t)) _ t :=
    (((hasDerivAt_id' _).const_mul (-((Fs + kk * Ia) / Ns))).exp.const_mul (th0 - Fs / (Fs + kk * Ia))).const_add (Fs / (Fs + kk * Ia))
  rw [hder.deriv]
  field_simp
  ring

/-- At the steady coverage, the speed Ia · ths / nw at which the surface recedes is the reciprocal of the sum of the reciprocals of two limiting rates. These are the neutral-limited rate Fs / (kk · nw) and the ion-limited rate Ia / nw. -/
theorem steady_etch_rate_eq_reciprocal_sum_of_limits (Fs Ia kk nw ths : ℝ) (hFs : 0 < Fs) (hIa : 0 < Ia) (hkk : 0 < kk) (hnw : 0 < nw)
    (eths : ths = Fs / (Fs + kk * Ia)) :
    Ia * ths / nw = 1 / (1 / (Fs / (kk * nw)) + 1 / (Ia / nw)) := by
  subst eths
  field_simp
  ring

end FluorineCoverageAndEtchRateOf
